import Mathlib

/-!
# Damped oscillator in a Gaussian state: rate identities for the Redfield and Davies generators

An oscillator of frequency ω, with quadratures q and p, [q, p] = i, is damped at rate Gs = Γ by a bath at temperature T. Here th = θ = ħω/(k_BT) and nu = ν = 1/(e^θ − 1) + ½. For a zero-mean Gaussian state, uu = u = ⟨q²⟩, v = ⟨p²⟩, c = ½⟨qp + pq⟩, ww = w = (u + v)/2 and ss = s = √(uv − c²); pure states have s = ½. The entropy S obeys dS/ds = k_B b, with bb = b = ln[(s + ½)/(s − ½)].

These rates are taken as given. The non-secular Redfield generator gives ds/dt = Γ(νu/s − s). Its secular average, the Davies generator, gives ds/dt = Γ(νw/s − s) and the heat current into the oscillator J = ħωΓ(ν − w). Entropy production is σ = dS/dt − J/T. The theorems treat all variables as positive reals.
-/

open Real

namespace DampedOscillatorInAGaussianState

/-- At s = ½, the value for a pure state, the Redfield expression Γ(νu/s − s) for ds/dt equals Γ(2νu − ½). -/
theorem redfield_rate_of_s_at_pure_state (nu Gs uu : ℝ) (hnu : 0 < nu) (hGs : 0 < Gs) (huu : 0 < uu) :
    Gs * (nu * uu / (1 / 2) - 1 / 2) = Gs * (2 * nu * uu - 1 / 2) := by
  ring

/-- The Davies entropy production in units of k_BΓ, b(νw/s − s) − θ(ν − w), equals (b − θ)(ν − s) + (w − s)(bν/s + θ). -/
theorem davies_entropy_production_as_sum_of_two_products (th bb nu ww ss : ℝ) (hth : 0 < th) (hbb : 0 < bb) (hnu : 0 < nu) (hww : 0 < ww)
    (hss : 0 < ss) :
    bb * (nu * ww / ss - ss) - th * (nu - ww) = (bb - th) * (nu - ss) + (ww - ss) * (bb * nu / ss + th) := by
  field_simp
  ring

end DampedOscillatorInAGaussianState
